import Mathlib

/-!
# Small-range expansion of the energy release rate for adhesive closure of a wavy gap

Two elastic half-spaces in plane strain close a sinusoidal gap under a constant adhesive stress σ₀ of finite range (Dugdale law). Position is an angle from the widest point, with period π. The faces are traction-free up to b, attract between b and c, and touch beyond c. The variable u is cos²c.

Let ε = πp/(2σ₀), where p is the peak stress of the fully closed interface. The energy release rate is its zero-range value times PB, where P = sin(2b)/sin(2c) and B comes from the integral for the gap at b. These expansions at fixed c are taken as given:

P = 1 + ε²(u/2 − u²) + ε⁴(u⁴/3 − u³/6 − u²/8) + O(ε⁶),
B = 1 + ε²(u/2 − u²/3) + ε⁴(−2u⁴/5 + 7u³/9 − u²/3) + O(ε⁶).
-/

open Real

namespace SmallRangeExpansionOfTheEnergy

/-- The ε² coefficients of P and B add up to u − 4u²/3, the ε² coefficient of the factor PB in the energy release rate. -/
theorem release_rate_second_order_coefficient (u : ℝ) (hu : 0 < u) :
    u / 2 - u ^ 2 + (u / 2 - u ^ 2 / 3) = u - 4 * u ^ 2 / 3 := by
  ring

/-- The ε⁴ coefficients of P and B, together with the product of their ε² coefficients, add up to 4u⁴/15 − u³/18 − 5u²/24, the ε⁴ coefficient of the factor PB in the energy release rate. -/
theorem release_rate_fourth_order_coefficient (u : ℝ) (hu : 0 < u) :
    u ^ 4 / 3 - u ^ 3 / 6 - u ^ 2 / 8 + ((-2) * u ^ 4 / 5 + 7 * u ^ 3 / 9 - u ^ 2 / 3) + (u / 2 - u ^ 2) * (u / 2 - u ^ 2 / 3) = 4 * u ^ 4 / 15 - u ^ 3 / 18 - 5 * u ^ 2 / 24 := by
  ring

end SmallRangeExpansionOfTheEnergy
